import Mathlib

/-!
# Two-orbital model of an oxygen vacancy level in ZrO₂

An electron at an oxygen vacancy in cubic ZrO₂ is described by two orthonormal orbitals: A, centred on the vacancy, and B, a combination of orbitals on neighbouring Zr ions. The bare energy of A is the zero of energy. The one-electron Hamiltonian has the diagonal elements v for A and Ds for B, and the off-diagonal element −ts. Here v is the potential on A from the electron's Hartree and exchange interaction, Ds is the energy of B, and ts is the magnitude of the coupling; all three are taken as positive. The separation of the two eigenvalues, upper minus lower, is sep = √((Ds − v)² + 4ts²). The weight of the normalised lower eigenvector on A, its squared coefficient there, is g = (1 + (Ds − v)/sep)/2.
-/

open Real

namespace TwoOrbitalModelOfAnOxygen

/-- The derivative of the lower state's weight on A with respect to the potential v, at fixed Ds and ts, is −2ts²/sep³. -/
theorem deriv_lower_state_weight_wrt_potential (v Ds ts sep : ℝ) (hv : 0 < v) (hDs : 0 < Ds) (hts : 0 < ts)
    (hne : √((Ds - v) ^ 2 + 4 * ts ^ 2) ≠ 0) (hne1 : sep ^ 3 ≠ 0)
    (esep : sep = √((Ds - v) ^ 2 + 4 * ts ^ 2)) :
    deriv (fun v ↦ (1 + (Ds - v) / √((Ds - v) ^ 2 + 4 * ts ^ 2)) / 2) v = (-2) * ts ^ 2 / sep ^ 3 := by
  subst esep
  have hder : HasDerivAt (fun v ↦ (1 + (Ds - v) / √((Ds - v) ^ 2 + 4 * ts ^ 2)) / 2) _ v :=
    ((((hasDerivAt_id' _).const_sub Ds).fun_div (((((hasDerivAt_id' _).const_sub Ds).fun_pow 2).add_const (4 * ts ^ 2)).sqrt (by positivity)) hne).const_add 1).div_const 2
  rw [hder.deriv]
  field_simp
  rw [Real.sq_sqrt (by positivity)]
  ring

/-- The magnitude of the first-order perturbation response of the weight on A to the potential there, 2g(1 − g)/sep, equals 2ts²/sep³. -/
theorem perturbative_response_eq_coupling_form (v Ds ts sep g : ℝ) (hv : 0 < v) (hDs : 0 < Ds) (hts : 0 < ts) (hne : sep ≠ 0)
    (hne1 : sep ^ 3 ≠ 0) (esep : sep = √((Ds - v) ^ 2 + 4 * ts ^ 2))
    (eg : g = (1 + (Ds - v) / sep) / 2) :
    2 * g * (1 - g) / sep = 2 * ts ^ 2 / sep ^ 3 := by
  subst eg esep
  grind

/-- The derivative of the lower eigenvalue with respect to the potential v, at fixed Ds and ts, equals the lower state's weight g on A. -/
theorem deriv_lower_eigenvalue_eq_weight (v Ds ts sep g : ℝ) (hv : 0 < v) (hDs : 0 < Ds) (hts : 0 < ts) (hne : sep ≠ 0)
    (esep : sep = √((Ds - v) ^ 2 + 4 * ts ^ 2)) (eg : g = (1 + (Ds - v) / sep) / 2) :
    deriv (fun v ↦ (Ds + v - √((Ds - v) ^ 2 + 4 * ts ^ 2)) / 2) v = g := by
  subst eg esep
  have hder : HasDerivAt (fun v ↦ (Ds + v - √((Ds - v) ^ 2 + 4 * ts ^ 2)) / 2) _ v :=
    (((hasDerivAt_id' _).const_add Ds).fun_sub (((((hasDerivAt_id' _).const_sub Ds).fun_pow 2).add_const (4 * ts ^ 2)).sqrt (by positivity))).div_const 2
  rw [hder.deriv]
  ring

end TwoOrbitalModelOfAnOxygen
